import Mathlib

/-!
# Two algebraic steps behind the Wigner correction to the transition-state rate

A reaction is modelled as the motion of one coordinate x with mass m, in Boltzmann equilibrium at temperature T, with β = 1/(k_B T). Near its top at x = 0 the barrier is parabolic, V(x) = V0 − m·om²·x²/2, where V0 is its height and om is the modulus ω of the imaginary barrier frequency. The density matrix is taken between the positions x + y/2 and x − y/2, so x is their midpoint and y their separation. Its Fourier transform in y gives the Wigner function, with momentum p.

The symbol v stands for the dimensionless quantity βħω. With s = βp²/(2m), the thermal Wigner function at the top is, to order ħ², the classical Boltzmann distribution times the factor 1 + v²/8 − v²·s/12. This form is taken as given here.
-/

open Real

namespace TwoAlgebraicStepsBehindTheWigner

/-- For the parabolic barrier with positive m and om, and a midpoint x > 0, the potential difference V(x + y/2) − V(x − y/2) equals y·V′(x) exactly, for any separation y. -/
theorem parabolic_barrier_difference_eq_separation_mul_slope (x m om y V0 : ℝ) (hx : 0 < x) (hm : 0 < m) (hom : 0 < om) :
    V0 - m * om ^ 2 * (x + y / 2) ^ 2 / 2 - (V0 - m * om ^ 2 * (x - y / 2) ^ 2 / 2) = y * deriv (fun x ↦ V0 - m * om ^ 2 * x ^ 2 / 2) x := by
  have hder : HasDerivAt (fun x ↦ V0 - m * om ^ 2 * x ^ 2 / 2) _ x :=
    ((((hasDerivAt_id' _).fun_pow 2).const_mul (m * om ^ 2)).div_const 2).const_sub V0
  rw [hder.deriv]
  ring

/-- For v > 0, the terms 1 + v²/8 and v²·s/12 are equal at s = 3/2 + 12/v². The factor 1 + v²/8 − v²·s/12 at the barrier top therefore vanishes at this value of the reduced kinetic energy s. -/
theorem second_order_wigner_factor_vanishes_at_threshold (v : ℝ) (hv : 0 < v) :
    1 + v ^ 2 / 8 = v ^ 2 * (3 / 2 + 12 / v ^ 2) / 12 := by
  field_simp
  ring

end TwoAlgebraicStepsBehindTheWigner
